import Mathlib

/-!
# Saturation current, transconductance and delay of a HEMT with a two-piece velocity-field law

A high-electron-mobility transistor is modelled in steady state with a gradual channel (sheet charge equals C0 times local overdrive). Electrons drift with constant mobility mob0 up to the saturation velocity vs0; further drain voltage drops across a zone of zero length.

C0 is the gate-to-channel capacitance per area, L0 the gate length, a the gate overdrive (gate voltage minus threshold), y the drain voltage divided by a, z the local overdrive at the drain end, and b the voltage vs0·L0/mob0. Currents and channel charge are per gate width.

Below saturation the model's current is mob0·C0·(a²−z²)/(2·L0). At saturation z equals u_s = √(a²+b²)−b, the current is C0·vs0·u_s, and r = a/u_s is the ratio of electron speeds at drain and source. The quasi-static delay τ is the derivative of channel charge with respect to saturated current. The theorems verify algebra and calculus steps within this model.
-/

open Real

namespace SaturationCurrentTransconductanceAndDelayOf

/-- With drain voltage V_DS = a·y, the current below saturation, mob0·C0·(a² − (a − V_DS)²)/(2·L0), equals (mob0·C0/L0)·(a·V_DS − V_DS²/2). -/
theorem current_below_saturation_in_terms_of_drain_voltage (a C0 L0 mob0 y : ℝ) (ha : 0 < a) (hC0 : 0 < C0) (hL0 : 0 < L0) (hmob0 : 0 < mob0)
    (hy : 0 < y) :
    mob0 * C0 / (2 * L0) * (a ^ 2 - (a - a * y) ^ 2) = mob0 * C0 / L0 * (a * (a * y) - (a * y) ^ 2 / 2) := by
  ring

/-- The electron speed at the drain end, given by the current below saturation divided by the sheet charge C0·z, equals (mob0/(2·L0))·(a²/z − z). -/
theorem drain_end_speed_below_saturation (a z C0 L0 mob0 : ℝ) (ha : 0 < a) (hz : 0 < z) (hC0 : 0 < C0) (hL0 : 0 < L0)
    (hmob0 : 0 < mob0) :
    mob0 * C0 / (2 * L0) * (a ^ 2 - z ^ 2) / (C0 * z) = mob0 / (2 * L0) * (a ^ 2 / z - z) := by
  field_simp

/-- The derivative of the saturated current C0·vs0·(√(a² + b²) − b) with respect to the gate overdrive a is C0·vs0·a/√(a² + b²). -/
theorem transconductance_in_saturation (a b C0 vs0 : ℝ) (ha : 0 < a) (hb : 0 < b) (hC0 : 0 < C0) (hvs0 : 0 < vs0) :
    deriv (fun a ↦ C0 * vs0 * (√(a ^ 2 + b ^ 2) - b)) a = C0 * vs0 * a / √(a ^ 2 + b ^ 2) := by
  have hder : HasDerivAt (fun a ↦ C0 * vs0 * (√(a ^ 2 + b ^ 2) - b)) _ a :=
    (((((hasDerivAt_id' _).fun_pow 2).add_const (b ^ 2)).sqrt (by positivity)).sub_const b).const_mul (C0 * vs0)
  rw [hder.deriv]
  ring

/-- For r² ≠ 1, the drain-end overdrive u_s = 2·b/(r² − 1) and the gate overdrive a = r·u_s satisfy the saturation condition u_s² + 2·b·u_s = a². -/
theorem speed_ratio_parametrization_satisfies_saturation_condition (b r : ℝ) (hb : 0 < b) (hr : 0 < r) (hne : r ^ 2 - 1 ≠ 0) :
    (2 * b / (r ^ 2 - 1)) ^ 2 + 2 * b * (2 * b / (r ^ 2 - 1)) = (r * 2 * b / (r ^ 2 - 1)) ^ 2 := by
  field_simp
  ring

/-- Substituting u_s = 2·b/(r² − 1) and a = r·u_s into the channel charge at saturation, C0·L0·(a³ − u_s³)/(3·b·u_s), gives (4·C0·L0·b/3)·(r³ − 1)/(r² − 1)². -/
theorem channel_charge_in_terms_of_speed_ratio (b C0 L0 r : ℝ) (hb : 0 < b) (hC0 : 0 < C0) (hL0 : 0 < L0) (hr : 0 < r)
    (hne : 3 * b * (2 * b / (r ^ 2 - 1)) ≠ 0) (hne1 : r ^ 2 - 1 ≠ 0)
    (hne2 : (r ^ 2 - 1) ^ 2 ≠ 0) :
    C0 * L0 * ((r * 2 * b / (r ^ 2 - 1)) ^ 3 - (2 * b / (r ^ 2 - 1)) ^ 3) / (3 * b * (2 * b / (r ^ 2 - 1))) = 4 * C0 * L0 * b / 3 * (r ^ 3 - 1) / (r ^ 2 - 1) ^ 2 := by
  field_simp
  ring

/-- For r² ≠ 1, the saturated current written as 2·C0·vs0·b/(r² − 1) has the derivative −4·C0·vs0·b·r/(r² − 1)² with respect to the speed ratio r. -/
theorem saturated_current_derivative_wrt_speed_ratio (b C0 vs0 r : ℝ) (hb : 0 < b) (hC0 : 0 < C0) (hvs0 : 0 < vs0) (hr : 0 < r)
    (hne : r ^ 2 - 1 ≠ 0) (hne1 : (r ^ 2 - 1) ^ 2 ≠ 0) :
    deriv (fun r ↦ 2 * C0 * vs0 * b / (r ^ 2 - 1)) r = (-4) * C0 * vs0 * b * r / (r ^ 2 - 1) ^ 2 := by
  have hder : HasDerivAt (fun r ↦ 2 * C0 * vs0 * b / (r ^ 2 - 1)) _ r :=
    (hasDerivAt_const _ (2 * C0 * vs0 * b)).fun_div (((hasDerivAt_id' _).fun_pow 2).sub_const 1) hne
  rw [hder.deriv]
  ring

/-- The expression (r² + r + 4)/(3·(r + 1)) for the delay τ in units of L0/vs0 equals 1 + (r − 1)²/(3·(r + 1)). -/
theorem normalized_delay_eq_one_plus_excess (r : ℝ) (hr : 0 < r) :
    (r ^ 2 + r + 4) / (3 * (r + 1)) = 1 + (r - 1) ^ 2 / (3 * (r + 1)) := by
  field_simp
  ring

end SaturationCurrentTransconductanceAndDelayOf
